import Mathlib

/-!
# Coverage–exposure law for precursor-mediated oxygen uptake

A constant molecular flux F strikes an initially clean surface. Each sticking molecule supplies g oxygen atoms, none of which desorbs. The coverage x is the density of chemisorbed atoms divided by its saturation value N. Molecules are trapped with coverage-independent probability xi into a quasi-stationary precursor state, which they leave by chemisorption at rate ka·(1 − x) or by desorption at rate kd. The sticking probability is S = S₀(1 − x)/(1 − x + k·x), with k = kd/(ka + kd) and S₀ = xi·(1 − k).

The atom balance N·dx/dt = gFS separates into (1 − k + k/(1 − x))·dx = a·dt, where a = gS₀F/N and t is time. Integration gives the uptake law (1 − k)·x − k·ln(1 − x) = z for x < 1, where z = a·t is the dimensionless exposure. Equivalently, z − k·h = x, with h = −ln(1 − x) − x. In the theorems, log is the natural logarithm.
-/

open Real

namespace CoverageExposureLawForPrecursorMediated

/-- The trapping probability xi times the chemisorbing fraction ka(1 − x)/(ka(1 − x) + kd) equals S₀(1 − x)/(1 − x + k·x), with k = kd/(ka + kd) and S₀ = xi·(1 − k), provided the denominators are nonzero. -/
theorem precursor_sticking_probability_eq_coverage_form (x ka kd xi : ℝ) (hx : 0 < x) (hka : 0 < ka) (hkd : 0 < kd) (hxi : 0 < xi)
    (hne : ka * (1 - x) + kd ≠ 0) (hne1 : 1 - x + x * kd / (ka + kd) ≠ 0) :
    xi * ka * (1 - x) / (ka * (1 - x) + kd) = xi * (1 - kd / (ka + kd)) * (1 - x) / (1 - x + x * kd / (ka + kd)) := by
  grind

/-- With k = kd/(ka + kd), the quotient k/(1 − k) equals kd/ka, the ratio of the precursor's desorption and chemisorption rate constants. -/
theorem desorption_to_chemisorption_rate_constant_ratio (ka kd : ℝ) (hka : 0 < ka) (hkd : 0 < kd) (hne : 1 - kd / (ka + kd) ≠ 0) :
    kd / (ka + kd) / (1 - kd / (ka + kd)) = kd / ka := by
  grind

/-- For positive k and positive coverage x ≠ 1, the integrand 1 − k + k/(1 − x) of the separated atom balance equals (1 − x + k·x)/(1 − x), which is S₀/S. -/
theorem uptake_integrand_eq_inverse_relative_sticking (x k : ℝ) (hx : 0 < x) (hk : 0 < k) (hne : 1 - x ≠ 0) :
    1 - k + k / (1 - x) = (1 - x + k * x) / (1 - x) := by
  field_simp
  ring

/-- For positive k and positive coverage x ≠ 1, the derivative with respect to x of the uptake law's exposure (1 − k)·x − k·ln(1 − x) is (1 − x + k·x)/(1 − x), which is S₀/S. -/
theorem deriv_exposure_eq_inverse_relative_sticking (x k : ℝ) (hx : 0 < x) (hk : 0 < k) (hne : 1 - x ≠ 0) :
    deriv (fun x ↦ (1 - k) * x - k * log (1 - x)) x = (1 - x + k * x) / (1 - x) := by
  have hder : HasDerivAt (fun x ↦ (1 - k) * x - k * log (1 - x)) _ x :=
    ((hasDerivAt_id' _).const_mul (1 - k)).fun_sub ((((hasDerivAt_id' _).const_sub 1).log hne).const_mul k)
  rw [hder.deriv]
  field_simp
  ring

/-- For k = 0, the uptake law's expression for the exposure reduces to the coverage x, the case of linear uptake. -/
theorem exposure_eq_coverage_at_k_zero (x : ℝ) (hx : 0 < x) :
    (1 - 0) * x - 0 * log (1 - x) = x := by
  ring

/-- For k = 1, the first-order Langmuir coverage 1 − exp(−z) satisfies the uptake law at every positive exposure z. -/
theorem langmuir_coverage_satisfies_uptake_law_at_k_one (z : ℝ) (hz : 0 < z) :
    (1 - 1) * (1 - exp (-z)) - 1 * log (1 - (1 - exp (-z))) = z := by
  norm_num

/-- For positive coverage x ≠ 1, the derivative of h = −ln(1 − x) − x with respect to x is x/(1 − x). -/
theorem deriv_h_with_respect_to_coverage (x : ℝ) (hx : 0 < x) (hne : 1 - x ≠ 0) :
    deriv (fun x ↦ (-log (1 - x)) - x) x = x / (1 - x) := by
  have hder : HasDerivAt (fun x ↦ (-log (1 - x)) - x) _ x :=
    (((hasDerivAt_id' _).const_sub 1).log hne).fun_neg.fun_sub (hasDerivAt_id' _)
  rw [hder.deriv]
  field_simp
  ring

end CoverageExposureLawForPrecursorMediated
